import Mathlib

/-!
# Electron counting on anion-dimer 2×N surfaces of zincblende (001)

A neutral zincblende (001) surface has a 2×Ns cell with Ns dimer sites, Ds of them occupied by anion dimers, on a complete cation layer. Cations bring Vs valence electrons and anions 8 − Vs, shared equally among four sp³ hybrids. A dimer has four back bonds to cations, one dimer bond and two dangling bonds; a vacant site leaves four cation dangling bonds. The target filling puts two electrons in each bond and anion dangling bond and none in cation dangling bonds. The surface region comprises the top anions' hybrids and the outermost cations' upward hybrids; the excess q is its electrons supplied minus required, per cell. For layer charges, in elementary charges per cell, the target filling replaces neutrality, and fs of each cation–anion bond's two electrons are assigned to the cation. All variables are positive reals.
-/

open Real

namespace ElectronCountingOnAnionDimerN

/-- With two hybrids per bond and one per dangling bond, the 4Ds back bonds, Ds dimer bonds, 2Ds anion dangling bonds and 4(Ns − Ds) cation dangling bonds use 8Ds + 4Ns hybrids, the number in the surface region. -/
theorem bonds_and_dangling_bonds_account_for_surface_hybrids (Ns Ds : ℝ) (hNs : 0 < Ns) (hDs : 0 < Ds) :
    2 * 4 * Ds + 2 * Ds + 2 * Ds + 4 * (Ns - Ds) = 8 * Ds + 4 * Ns := by
  ring

/-- The electrons supplied by 8Ds anion hybrids and 4Ns cation hybrids, minus two for each back bond, dimer bond and anion dangling bond, give the excess q = Ns·Vs − 2(Vs − 1)Ds. -/
theorem electron_excess_per_cell (Ns Ds Vs : ℝ) (hNs : 0 < Ns) (hDs : 0 < Ds) (hVs : 0 < Vs) :
    8 * Ds * (8 - Vs) / 4 + 4 * Ns * Vs / 4 - 2 * (4 * Ds + Ds + 2 * Ds) = Ns * Vs - 2 * (Vs - 1) * Ds := by
  ring

/-- For Vs ≠ 1 and a dimer count of Ns·Vs/(2(Vs − 1)), taken as a real number, the electrons supplied equal the 14 per dimer that the target filling requires. -/
theorem supply_equals_requirement_at_balanced_dimer_count (Ns Vs : ℝ) (hNs : 0 < Ns) (hVs : 0 < Vs) (hne : 2 * (Vs - 1) ≠ 0) :
    2 * (Ns * Vs / (2 * (Vs - 1))) * (8 - Vs) + Ns * Vs = 14 * Ns * Vs / (2 * (Vs - 1)) := by
  grind

/-- For Vs ≠ 1, the excess q equals 2(Vs − 1)Ns times the difference between the balanced coverage Vs/(2(Vs − 1)) and the actual anion coverage Ds/Ns. -/
theorem excess_in_terms_of_coverage (Ns Ds Vs : ℝ) (hNs : 0 < Ns) (hDs : 0 < Ds) (hVs : 0 < Vs) (hne : 2 * (Vs - 1) ≠ 0) :
    2 * (Vs - 1) * Ns * (Vs / (2 * (Vs - 1)) - Ds / Ns) = Ns * Vs - 2 * (Vs - 1) * Ds := by
  grind

/-- At fixed Ns and Vs, the derivative of the excess q with respect to the dimer count Ds is −2(Vs − 1). -/
theorem derivative_of_excess_with_respect_to_dimer_count (Ns Ds Vs : ℝ) (hNs : 0 < Ns) (hDs : 0 < Ds) (hVs : 0 < Vs) :
    deriv (fun Ds ↦ 2 * Ds * (8 - Vs) + Ns * Vs - 14 * Ds) Ds = (-2) * (Vs - 1) := by
  have hder : HasDerivAt (fun Ds ↦ 2 * Ds * (8 - Vs) + Ns * Vs - 14 * Ds) _ Ds :=
    ((((hasDerivAt_id' _).const_mul 2).mul_const (8 - Vs)).add_const (Ns * Vs)).fun_sub ((hasDerivAt_id' _).const_mul 14)
  rw [hder.deriv]
  ring

/-- The electrons released by emptying the cation dangling bonds and bringing each dimer bond to two, minus those needed to fill the anion dangling bonds, amount to Vs per vacant site minus Vs − 2 per dimer. -/
theorem net_electrons_released_by_vacant_sites_and_dimers (Ns Ds Vs : ℝ) (hNs : 0 < Ns) (hDs : 0 < Ds) (hVs : 0 < Vs) :
    4 * (Ns - Ds) * Vs / 4 + Ds * (2 * (8 - Vs) / 4 - 2) - 2 * Ds * (2 - (8 - Vs) / 4) = Vs * (Ns - Ds) - (Vs - 2) * Ds := by
  ring

/-- Vs electrons from each of the Ns − Ds vacant sites, minus Vs − 2 for each of the Ds dimers, equal the excess q = Ns·Vs − 2(Vs − 1)Ds. -/
theorem net_electrons_released_equal_excess (Ns Ds Vs : ℝ) (hNs : 0 < Ns) (hDs : 0 < Ds) (hVs : 0 < Vs) :
    Vs * (Ns - Ds) - (Vs - 2) * Ds = Ns * Vs - 2 * (Vs - 1) * Ds := by
  ring

/-- Under the target filling, the charges of the dimer layer and the outermost cation layer sum to 2Ns·Vs − 2(Vs − 1)Ds − 4fs·Ns. -/
theorem total_charge_through_outermost_cation_layer (Ns Ds fs Vs : ℝ) (hNs : 0 < Ns) (hDs : 0 < Ds) (hfs : 0 < fs) (hVs : 0 < Vs) :
    Ds * (2 * (8 - Vs) - 6 - 4 * (2 - fs)) + 2 * Ns * Vs - 4 * fs * (Ns + Ds) = 2 * Ns * Vs - 2 * (Vs - 1) * Ds - 4 * fs * Ns := by
  ring

/-- Adding the charge of the first interior anion layer to that of the dimer layer and the outermost cation layer gives −2(Vs − 1)Ds + 4fs·Ns. -/
theorem total_charge_through_first_interior_anion_layer (Ns Ds fs Vs : ℝ) (hNs : 0 < Ns) (hDs : 0 < Ds) (hfs : 0 < fs) (hVs : 0 < Vs) :
    2 * Ns * Vs - 2 * (Vs - 1) * Ds - 4 * fs * Ns + 2 * Ns * (8 - Vs - 4 * (2 - fs)) = (-2) * (Vs - 1) * Ds + 4 * fs * Ns := by
  ring

end ElectronCountingOnAnionDimerN
